import Mathlib

/-!
# Stress function of a wavy opening below a free surface

A linear elastic, isotropic solid has a free surface. On a plane at depth H parallel to it, the material is separated by an opening δ·cos(ux), where u is the wavenumber and x a coordinate along the plane. The distance below the surface is d. Between the surface and the plane, the stress function is taken as (E′δ/(4u))·cos(ux) times the scaled stress function

(1 + u(H − d))·exp(−u(H − d)) − (1 + uH + u(1 + 2uH)d)·exp(−u(H + d)).

Here E′ = E/(1 − ν²), with Young's modulus E and Poisson's ratio ν. The first term belongs to the opening in an infinite body, the second is the image term added for the free surface. The normal stress across planes parallel to the surface is the second x-derivative of the stress function.
-/

open Real

namespace StressFunctionOfAWavyOpening

/-- The scaled stress function is zero at the free surface, d = 0. -/
theorem stress_function_zero_at_free_surface (H u : ℝ) (hH : 0 < H) (hu : 0 < u) :
    (1 + u * (H - 0)) * exp ((-u) * (H - 0)) - (1 + u * H + u * (1 + 2 * u * H) * 0) * exp ((-u) * (H + 0)) = 0 := by
  ring

/-- The derivative of the scaled stress function with respect to the distance d below the surface is zero at the free surface, d = 0. -/
theorem stress_function_depth_derivative_zero_at_free_surface (H u : ℝ) (hH : 0 < H) (hu : 0 < u) :
    deriv (fun d ↦ (1 + u * (H - d)) * exp ((-u) * (H - d)) - (1 + u * H + u * (1 + 2 * u * H) * d) * exp ((-u) * (H + d))) 0 = 0 := by
  have hder : HasDerivAt (fun d ↦ (1 + u * (H - d)) * exp ((-u) * (H - d)) - (1 + u * H + u * (1 + 2 * u * H) * d) * exp ((-u) * (H + d))) _ 0 :=
    (((((hasDerivAt_id' _).const_sub H).const_mul u).const_add 1).fun_mul (((hasDerivAt_id' _).const_sub H).const_mul (-u)).exp).fun_sub ((((hasDerivAt_id' _).const_mul (u * (1 + 2 * u * H))).const_add (1 + u * H)).fun_mul (((hasDerivAt_id' _).const_add H).const_mul (-u)).exp)
  rw [hder.deriv]
  ring

/-- On the plane of the opening, d = H, the scaled stress function equals 1 − (1 + 2uH + 2u²H²)·exp(−2uH). -/
theorem stress_function_on_opening_plane (H u : ℝ) (hH : 0 < H) (hu : 0 < u) :
    (1 + u * (H - H)) * exp ((-u) * (H - H)) - (1 + u * H + u * (1 + 2 * u * H) * H) * exp ((-u) * (H + H)) = 1 - (1 + 2 * u * H + 2 * u ^ 2 * H ^ 2) * exp ((-2) * u * H) := by
  simp
  ring

end StressFunctionOfAWavyOpening
